import Mathlib

/-!
# Drag and transport coefficients of a binary electrolyte

A salt is fully dissociated into cations and anions in one solvent. The solution is electroneutral, and friction between species follows the Stefan–Maxwell equations. Per volume and velocity difference, the drag coefficients are ka (cation–solvent), kb (anion–solvent) and kh (cation–anion); x and y are the cation and anion velocities relative to the solvent, both taken positive.

The charge numbers are zp for the cation and −zn for the anion. A formula unit gives nup = kn·zn cations and nun = kn·zp anions, with kn a common factor. The concentrations are ce (salt), cz (solvent) and ct (all species). The Stefan–Maxwell diffusivities are dp (cation–solvent), dn (anion–solvent) and dpn (cation–anion). dsg is the salt diffusivity for the chemical-potential driving force, tg the cation transference number relative to the solvent, rg the resistivity at uniform composition, rt the gas constant times temperature, and ff Faraday's constant.
-/

open Real

namespace DragAndTransportCoefficientsOfA

/-- The power dissipated by drag per volume is a sum of two terms, one in the square of the total drag force of the ions on the solvent and one in the square of the velocity difference between cations and anions. -/
theorem drag_dissipation_eq_solvent_drag_term_add_current_term (ka kb kh x y : ℝ) (hka : 0 < ka) (hkb : 0 < kb) (hkh : 0 < kh) (hx : 0 < x) (hy : 0 < y) :
    ka * x ^ 2 + kb * y ^ 2 + kh * (x - y) ^ 2 = (ka * x + kb * y) ^ 2 / (ka + kb) + (kh + ka * kb / (ka + kb)) * (x - y) ^ 2 := by
  field_simp
  ring

/-- The anion–solvent diffusivity equals zp·dsg / ((zp + zn)·tg), so it follows from the salt diffusivity, the cation transference number and the charge numbers. -/
theorem anion_solvent_diffusivity_from_salt_diffusivity_and_transference (zp zn dp dn dsg tg : ℝ) (hzp : 0 < zp) (hzn : 0 < zn) (hdp : 0 < dp) (hdn : 0 < dn)
    (edsg : dsg = dp * dn * (zp + zn) / (zp * dp + zn * dn))
    (etg : tg = zp * dp / (zp * dp + zn * dn)) :
    zp * dsg / ((zp + zn) * tg) = dn := by
  subst etg edsg
  field_simp

/-- The cation–solvent diffusivity equals zn·dsg / ((zp + zn)·(1 − tg)), where 1 − tg is the anion transference number. -/
theorem cation_solvent_diffusivity_from_salt_diffusivity_and_transference (zp zn dp dn dsg tg : ℝ) (hzp : 0 < zp) (hzn : 0 < zn) (hdp : 0 < dp) (hdn : 0 < dn)
    (hne : (zp + zn) * (1 - tg) ≠ 0) (edsg : dsg = dp * dn * (zp + zn) / (zp * dp + zn * dn))
    (etg : tg = zp * dp / (zp * dp + zn * dn)) :
    zn * dsg / ((zp + zn) * (1 - tg)) = dp := by
  subst etg edsg
  field_simp
  ring

/-- The reciprocal of the cation–anion diffusivity is a term proportional to the resistivity minus a term given by the salt diffusivity, the transference number, the concentrations and the charge numbers. -/
theorem inverse_cation_anion_diffusivity_from_resistivity (zp zn kn ce cz dp dn dpn rt ff nun nup ct dsg tg rg : ℝ) (hzp : 0 < zp) (hzn : 0 < zn)
    (hkn : 0 < kn) (hce : 0 < ce) (hcz : 0 < cz) (hdp : 0 < dp) (hdn : 0 < dn)
    (hdpn : 0 < dpn) (hrt : 0 < rt) (hff : 0 < ff) (enun : nun = kn * zp)
    (enup : nup = kn * zn) (ect : ct = cz + (nup + nun) * ce)
    (edsg : dsg = dp * dn * (zp + zn) / (zp * dp + zn * dn))
    (etg : tg = zp * dp / (zp * dp + zn * dn))
    (erg : rg = rt / (ct * zp * zn * ff ^ 2) * (1 / dpn + cz * (1 - tg) / (nup * ce * dn))) :
    zp * zn * ff ^ 2 * ct * rg / rt - (zp + zn) * cz * tg * (1 - tg) / (zp * nup * ce * dsg) = 1 / dpn := by
  subst erg etg edsg ect enup enun
  field_simp
  ring

end DragAndTransportCoefficientsOfA
